import Mathlib

/-!
# Avalanche injection in a pulsed capacitor: depletion capacitance and error sensitivities

A capacitor (dielectric capacitance C_ox per area) on a uniformly doped p-type semiconductor is pulsed at frequency f. Avalanche clamps the band bending at V_br; a constant fraction P of avalanche electrons reaches the gate. The depletion charge per area is √(2·qq·ep·nn·ps), with elementary charge qq, semiconductor permittivity ep, acceptor density nn and band bending ps.

Mean gate current densities ja, jb are measured at peak voltages va, vb. The model's formulas, taken as given, are: onset voltage V_on = (jb·va − ja·vb)/(jb − ja), P = (jb − ja)/(jb − ja + kk·w), and V_br = uu·(1 − rr)/(1 + rr). Here w = vb − va and kk = f·C_ox, except in the gain theorem, where kk is a gain factor. uu is V_on minus the flat-band voltage; rr is the small-signal capacitance just below onset divided by C_ox.
-/

open Real

namespace AvalancheInjectionInAPulsedCapacitor

/-- The depletion capacitance per area, the derivative of the depletion charge with respect to the band bending ps, equals the depletion charge divided by 2·ps. -/
theorem depletion_capacitance_eq_charge_over_twice_band_bending (nn ep qq ps : ℝ) (hnn : 0 < nn) (hep : 0 < ep) (hqq : 0 < qq) (hps : 0 < ps) :
    deriv (fun ps ↦ √(2 * qq * ep * nn * ps)) ps = √(2 * qq * ep * nn * ps) / (2 * ps) := by
  have hder : HasDerivAt (fun ps ↦ √(2 * qq * ep * nn * ps)) _ ps :=
    ((hasDerivAt_id' _).const_mul (2 * qq * ep * nn)).sqrt (by positivity)
  rw [hder.deriv]
  grind

/-- The first-order change of the inferred onset voltage per relative change of the first current density, ja·∂V_on/∂ja, equals −ja·jb·(vb − va)/(jb − ja)². -/
theorem onset_voltage_sensitivity_to_first_current (ja jb va vb : ℝ) (hja : 0 < ja) (hjb : 0 < jb) (hva : 0 < va) (hvb : 0 < vb)
    (hne : jb - ja ≠ 0) (hne1 : (jb - ja) ^ 2 ≠ 0) :
    ja * deriv (fun ja ↦ (jb * va - ja * vb) / (jb - ja)) ja = (-ja) * jb * (vb - va) / (jb - ja) ^ 2 := by
  have hder : HasDerivAt (fun ja ↦ (jb * va - ja * vb) / (jb - ja)) _ ja :=
    (((hasDerivAt_id' _).mul_const vb).const_sub (jb * va)).fun_div ((hasDerivAt_id' _).const_sub jb) hne
  rw [hder.deriv]
  ring

/-- The first-order change of the inferred onset voltage per relative change of the second current density, jb·∂V_on/∂jb, equals ja·jb·(vb − va)/(jb − ja)². -/
theorem onset_voltage_sensitivity_to_second_current (ja jb va vb : ℝ) (hja : 0 < ja) (hjb : 0 < jb) (hva : 0 < va) (hvb : 0 < vb)
    (hne : jb - ja ≠ 0) (hne1 : (jb - ja) ^ 2 ≠ 0) :
    jb * deriv (fun jb ↦ (jb * va - ja * vb) / (jb - ja)) jb = ja * jb * (vb - va) / (jb - ja) ^ 2 := by
  have hder : HasDerivAt (fun jb ↦ (jb * va - ja * vb) / (jb - ja)) _ jb :=
    (((hasDerivAt_id' _).mul_const va).sub_const (ja * vb)).fun_div ((hasDerivAt_id' _).sub_const ja) hne
  rw [hder.deriv]
  ring

/-- The relative sensitivity of the inferred injection probability to the first current density, (ja/P)·∂P/∂ja, equals −(1 − P)·ja/(jb − ja). -/
theorem injection_probability_relative_sensitivity_to_first_current (w ja jb kk : ℝ) (hw : 0 < w) (hja : 0 < ja) (hjb : 0 < jb) (hkk : 0 < kk)
    (hne : (jb - ja) / (jb - ja + kk * w) ≠ 0) (hne1 : jb - ja + kk * w ≠ 0)
    (hne2 : jb - ja ≠ 0) :
    ja * deriv (fun ja ↦ (jb - ja) / (jb - ja + kk * w)) ja / ((jb - ja) / (jb - ja + kk * w)) = (-(1 - (jb - ja) / (jb - ja + kk * w))) * ja / (jb - ja) := by
  have hder : HasDerivAt (fun ja ↦ (jb - ja) / (jb - ja + kk * w)) _ ja :=
    ((hasDerivAt_id' _).const_sub jb).fun_div (((hasDerivAt_id' _).const_sub jb).add_const (kk * w)) hne1
  rw [hder.deriv]
  field_simp
  ring

/-- The relative sensitivity of the inferred injection probability to the second current density, (jb/P)·∂P/∂jb, equals (1 − P)·jb/(jb − ja). -/
theorem injection_probability_relative_sensitivity_to_second_current (w ja jb kk : ℝ) (hw : 0 < w) (hja : 0 < ja) (hjb : 0 < jb) (hkk : 0 < kk)
    (hne : (jb - ja) / (jb - ja + kk * w) ≠ 0) (hne1 : jb - ja + kk * w ≠ 0)
    (hne2 : jb - ja ≠ 0) :
    jb * deriv (fun jb ↦ (jb - ja) / (jb - ja + kk * w)) jb / ((jb - ja) / (jb - ja + kk * w)) = (1 - (jb - ja) / (jb - ja + kk * w)) * jb / (jb - ja) := by
  have hder : HasDerivAt (fun jb ↦ (jb - ja) / (jb - ja + kk * w)) _ jb :=
    ((hasDerivAt_id' _).sub_const ja).fun_div (((hasDerivAt_id' _).sub_const ja).add_const (kk * w)) hne1
  rw [hder.deriv]
  field_simp

/-- At fixed uu, the relative sensitivity of the inferred breakdown band bending to the capacitance ratio, (rr/V_br)·∂V_br/∂rr, equals −2·rr/(1 − rr²). -/
theorem breakdown_band_bending_relative_sensitivity_to_capacitance_ratio (uu rr : ℝ) (huu : 0 < uu) (hrr : 0 < rr) (hne : uu * (1 - rr) / (1 + rr) ≠ 0)
    (hne1 : 1 - rr ^ 2 ≠ 0) :
    rr * deriv (fun rr ↦ uu * (1 - rr) / (1 + rr)) rr / (uu * (1 - rr) / (1 + rr)) = (-2) * rr / (1 - rr ^ 2) := by
  have hder : HasDerivAt (fun rr ↦ uu * (1 - rr) / (1 + rr)) _ rr :=
    (((hasDerivAt_id' _).const_sub 1).const_mul uu).fun_div ((hasDerivAt_id' _).const_add 1) (by positivity)
  rw [hder.deriv]
  grind

/-- Multiplying both current densities by the same positive gain factor kk leaves the inferred onset voltage unchanged. -/
theorem onset_voltage_unchanged_by_common_gain (ja jb va vb kk : ℝ) (hja : 0 < ja) (hjb : 0 < jb) (hva : 0 < va) (hvb : 0 < vb)
    (hkk : 0 < kk) (hne : kk * jb - kk * ja ≠ 0) (hne1 : jb - ja ≠ 0) :
    (kk * jb * va - kk * ja * vb) / (kk * jb - kk * ja) = (jb * va - ja * vb) / (jb - ja) := by
  field_simp

end AvalancheInjectionInAPulsedCapacitor
